import Mathlib

/-!
# LO–TO splitting and Fröhlich frequency of a molecular vibration in a cubic crystal

Identical molecules of number density n occupy a cubic lattice. Each is a polarizable point dipole with a triply degenerate harmonic mode of dipole derivative μ′ (mass-weighted coordinates), coupled to the others only by dipolar fields. SI units are used.

ei is the background dielectric constant ε∞, fq the local-field factor f = (ε∞ + 2)/3, b = nμ′²/ε₀, and sS = S = bf². wz is the uncoupled angular frequency ω₀. wt is the transverse optical frequency ω_TO, wt2q its square, and wl2q the squared longitudinal optical frequency ω_LO². For a small sphere in a medium of dielectric constant em = εₘ, wf2q is the squared Fröhlich frequency ω_F².

Taken as given are ω_TO² = ω₀² − b(ε∞ + 2)/9, ω_LO² = ω_TO² + S/ε∞, ω_F² = (ε∞ω_LO² + 2εₘω_TO²)/(ε∞ + 2εₘ), and the undamped dielectric function ε(ω) = ε∞ + S/(ω_TO² − ω²).
-/

open Real

namespace LoToSplittingAndFrHlich

/-- The squared LO frequency is ω_LO² = ω₀² + 2b(ε∞ + 2)/(9ε∞), where b = nμ′²/ε₀. -/
theorem lo_frequency_sq_from_uncoupled_frequency (ei b wz fq wt2q wl2q : ℝ) (hei : 0 < ei) (hb : 0 < b) (hwz : 0 < wz)
    (efq : fq = (ei + 2) / 3) (ewt2q : wt2q = wz ^ 2 - b * (ei + 2) / 9)
    (ewl2q : wl2q = wt2q + b * fq ^ 2 / ei) :
    wl2q = wz ^ 2 + 2 * b * (ei + 2) / (9 * ei) := by
  subst ewl2q ewt2q efq
  field_simp
  ring

/-- The squared uncoupled frequency is a weighted mean of the squared TO and LO frequencies: ω₀² = (2ω_TO² + ε∞ω_LO²)/(ε∞ + 2). -/
theorem uncoupled_frequency_sq_eq_weighted_mean_of_to_lo_sq (ei b wz fq wt2q wl2q : ℝ) (hei : 0 < ei) (hb : 0 < b) (hwz : 0 < wz)
    (efq : fq = (ei + 2) / 3) (ewt2q : wt2q = wz ^ 2 - b * (ei + 2) / 9)
    (ewl2q : wl2q = wt2q + b * fq ^ 2 / ei) :
    (2 * wt2q + ei * wl2q) / (ei + 2) = wz ^ 2 := by
  subst ewl2q ewt2q efq
  field_simp
  ring

/-- The difference of the squared LO and TO frequencies gives the dipole strength b = nμ′²/ε₀ as 9ε∞(ω_LO² − ω_TO²)/(ε∞ + 2)². -/
theorem dipole_strength_from_lo_to_splitting (ei b wz fq wt2q wl2q : ℝ) (hei : 0 < ei) (hb : 0 < b) (hwz : 0 < wz)
    (efq : fq = (ei + 2) / 3) (ewt2q : wt2q = wz ^ 2 - b * (ei + 2) / 9)
    (ewl2q : wl2q = wt2q + b * fq ^ 2 / ei) :
    9 * ei * (wl2q - wt2q) / (ei + 2) ^ 2 = b := by
  subst ewl2q ewt2q efq
  field_simp
  ring

/-- At the Fröhlich frequency, with ω_F² ≠ ω_TO², the undamped dielectric function equals −2εₘ: ε∞ + S/(ω_TO² − ω_F²) = −2εₘ. -/
theorem undamped_dielectric_function_at_froehlich_frequency (ei em sS wt wf2q : ℝ) (hei : 0 < ei) (hem : 0 < em) (hsS : 0 < sS) (hwt : 0 < wt)
    (hne : wt ^ 2 - wf2q ≠ 0)
    (ewf2q : wf2q = (ei * (wt ^ 2 + sS / ei) + 2 * em * wt ^ 2) / (ei + 2 * em)) :
    ei + sS / (wt ^ 2 - wf2q) = (-2) * em := by
  subst ewf2q
  grind

end LoToSplittingAndFrHlich
